import Mathlib

/-!
# Composition shift of an alloy grown near a mask

An alloy AₓB₁₋ₓV (metals A, B; group V element) grows steadily on a partly masked substrate. Atoms stay where incorporated, and each metal atom adds the same volume. The fraction of A is x on an unmasked reference and xp at an open point; sd = xp−x is the shift. The enhancements EA and EB are the metals' local incorporation fluxes divided by their reference fluxes. Ebar = x·EA+(1−x)·EB is the local-to-reference thickness ratio, Mm = (EA+EB)/2, de = (EA−EB)/Mm, and r = EA/EB.

Each dilute precursor, of concentration c, diffuses steadily with coefficient D, without gas reactions; the open surface incorporates the flux k·c. L is the length D/k. The coordinate y runs across a mask stripe, z is height, and exp(−q·z)·cos(q·y) is a Fourier mode, with wave number q, of the mask's disturbance of c.
-/

open Real

namespace CompositionShiftOfAnAlloyGrown

/-- The local ratio of A to B, xp/(1 − xp), equals EA/EB times the reference ratio x/(1 − x). -/
theorem local_metal_ratio_eq_enhancement_ratio_times_reference_ratio (x EA EB xp : ℝ) (hx : 0 < x) (hEA : 0 < EA) (hEB : 0 < EB)
    (hne : x * EA + (1 - x) * EB ≠ 0) (hne1 : 1 - xp ≠ 0) (hne2 : 1 - x ≠ 0)
    (exp : xp = x * EA / (x * EA + (1 - x) * EB)) :
    xp / (1 - xp) = EA / EB * x / (1 - x) := by
  subst exp
  field_simp
  ring

/-- The composition shift xp − x equals x(1 − x)(EA − EB)/Ebar, where Ebar is the composition-weighted mean of the enhancements. -/
theorem shift_eq_x_mul_one_sub_x_mul_enhancement_difference_div_weighted_mean (x EA EB Ebar xp : ℝ) (hx : 0 < x) (hEA : 0 < EA) (hEB : 0 < EB)
    (hne : x * EA + (1 - x) * EB ≠ 0) (hne1 : Ebar ≠ 0)
    (eEbar : Ebar = x * EA + (1 - x) * EB) (exp : xp = x * EA / (x * EA + (1 - x) * EB)) :
    xp - x = x * (1 - x) * (EA - EB) / Ebar := by
  subst exp eEbar
  field_simp
  ring

/-- With the enhancements written as Mm(1 + de/2) for A and Mm(1 − de/2) for B, and de > 0, the composition shift sd equals x(1 − x)·de/(1 + (x − 1/2)·de). -/
theorem shift_in_terms_of_reference_fraction_and_relative_difference (x de Mm sd : ℝ) (hx : 0 < x) (hde : 0 < de) (hMm : 0 < Mm)
    (hne : x * (Mm * (1 + de / 2)) + (1 - x) * (Mm * (1 - de / 2)) ≠ 0)
    (hne1 : 1 + (x - 1 / 2) * de ≠ 0)
    (esd : sd = x * (Mm * (1 + de / 2)) / (x * (Mm * (1 + de / 2)) + (1 - x) * (Mm * (1 - de / 2))) - x) :
    sd = x * (1 - x) * de / (1 + (x - 1 / 2) * de) := by
  subst esd
  grind

/-- At fixed enhancement ratio r, the derivative of the local fraction xr/(xr + 1 − x) with respect to the reference fraction x is r/(1 + (r − 1)x)². -/
theorem derivative_of_local_fraction_at_fixed_enhancement_ratio (x r : ℝ) (hx : 0 < x) (hr : 0 < r) (hne : x * r + (1 - x) * 1 ≠ 0)
    (hne1 : (1 + (r - 1) * x) ^ 2 ≠ 0) :
    deriv (fun x ↦ x * r / (x * r + (1 - x) * 1)) x = r / (1 + (r - 1) * x) ^ 2 := by
  have hder : HasDerivAt (fun x ↦ x * r / (x * r + (1 - x) * 1)) _ x :=
    ((hasDerivAt_id' _).mul_const r).fun_div (((hasDerivAt_id' _).mul_const r).fun_add (((hasDerivAt_id' _).const_sub 1).mul_const 1)) hne
  rw [hder.deriv]
  ring

/-- At fixed enhancement ratio r, the derivative of the local fraction with respect to the reference fraction x equals 1 at x = 1/(1 + √r). -/
theorem local_fraction_has_unit_slope_at_inverse_of_one_add_sqrt_ratio (r : ℝ) (hr : 0 < r) (hne : 1 / (1 + √r) * r + (1 - 1 / (1 + √r)) * 1 ≠ 0) :
    deriv (fun x ↦ x * r / (x * r + (1 - x) * 1)) (1 / (1 + √r)) = 1 := by
  have hder : HasDerivAt (fun x ↦ x * r / (x * r + (1 - x) * 1)) _ (1 / (1 + √r)) :=
    ((hasDerivAt_id' _).mul_const r).fun_div (((hasDerivAt_id' _).mul_const r).fun_add (((hasDerivAt_id' _).const_sub 1).mul_const 1)) (by positivity)
  rw [hder.deriv]
  grind

/-- At the reference fraction x = 1/(1 + √r), the local fraction minus the reference fraction equals (√r − 1)/(√r + 1). -/
theorem value_of_shift_at_inverse_of_one_add_sqrt_ratio (r : ℝ) (hr : 0 < r) (hne : 1 / (1 + √r) * r + (1 - 1 / (1 + √r)) * 1 ≠ 0) :
    1 / (1 + √r) * r / (1 / (1 + √r) * r + (1 - 1 / (1 + √r)) * 1) - 1 / (1 + √r) = (√r - 1) / (√r + 1) := by
  grind

end CompositionShiftOfAnAlloyGrown
